import Mathlib

/-!
# Electrical quality factor and radiated power fraction of a tuned interdigital transducer

A uniform interdigital transducer has n finger pairs, each of capacitance cs, on a substrate with electromechanical coupling k (usually written K²). A parallel inductor tunes out the total capacitance n·cs at the centre frequency f. Inductor and electrodes are lossless. The crossed-field model gives the radiation conductance at f as G₀ = 8·k·f·cs·n². The electrical quality factor is q = 2π·f·n·cs/G₀.

In the two-resonator model, the tuned capacitance has susceptance G₀·q·x, where x = ν/f − f/ν is the detuning at drive frequency ν. The acoustic wave is a series resonant branch with quality factor n and admittance Yₐ = G₀/(1 + i·n·x), so Yₐ/G₀ has real part 1/(1 + n²x²) and imaginary part −n·x/(1 + n²x²). A source with internal conductance G₀ drives both. The fraction of its available power that is radiated is T = 4·G₀·Re Yₐ/|G₀ + i·G₀·q·x + Yₐ|².
-/

open Real

namespace ElectricalQualityFactorAndRadiatedPower

/-- For positive n, k, f and cs, the electrical quality factor 2π·f·n·cs/G₀ with G₀ = 8·k·f·cs·n² equals π/(4·k·n). -/
theorem electrical_quality_factor_eq_pi_div_four_coupling_pairs (n k f cs : ℝ) (hn : 0 < n) (hk : 0 < k) (hf : 0 < f) (hcs : 0 < cs) :
    2 * π * f * n * cs / (8 * k * f * cs * n ^ 2) = π / (4 * k * n) := by
  field_simp
  ring

/-- For positive quality factors q and n, positive detuning x and nonzero denominators, the radiated power fraction T, written with the real and imaginary parts of Yₐ/G₀, equals 4/(4 + (q − n)²x² + q²n²x⁴). -/
theorem two_resonator_radiated_fraction_closed_form (q n x : ℝ) (hq : 0 < q) (hn : 0 < n) (hx : 0 < x)
    (hne : (1 + 1 / (1 + n ^ 2 * x ^ 2)) ^ 2 + (q * x - n * x / (1 + n ^ 2 * x ^ 2)) ^ 2 ≠ 0)
    (hne1 : 4 + (q - n) ^ 2 * x ^ 2 + q ^ 2 * n ^ 2 * x ^ 4 ≠ 0) :
    4 * (1 / (1 + n ^ 2 * x ^ 2)) / ((1 + 1 / (1 + n ^ 2 * x ^ 2)) ^ 2 + (q * x - n * x / (1 + n ^ 2 * x ^ 2)) ^ 2) = 4 / (4 + (q - n) ^ 2 * x ^ 2 + q ^ 2 * n ^ 2 * x ^ 4) := by
  field_simp
  ring

end ElectricalQualityFactorAndRadiatedPower
